import Mathlib

/-!
# Scaling dimension and permittivity dependence of the Luttinger parameter for a model bismuthene edge

A model edge of bismuthene on SiC carries one Kramers pair of right and left movers with bare velocity v. It is treated as a Luttinger liquid with Gaussian fields φ, θ and Luttinger parameter K, written kap. The ground-state correlator of exp(i(mm·φ + nn·θ)), with coefficients mm and nn, is taken at long distance x (in cutoff units) as C(x) = exp(−(mm²·kap + nn²/kap)·ln(x)/2). Its decay as x^(−2Δ) defines the scaling dimension Δ.

The edge lies in a uniform dielectric of relative permittivity b, at distance d from a metal gate, with the Coulomb law softened over a width w. Charge and image charge give K = 1/√(1 + g/b), taken as a premise, where g = e²·ln(1 + 4d²/w²)/(4π²ε₀ħv) is independent of b.
-/

open Real

namespace ScalingDimensionAndPermittivityDependenceOf

/-- For positive x, kap, mm and nn, the scaling dimension read off from the correlator as −x·C′(x)/(2·C(x)) equals (mm²·kap + nn²/kap)/4. -/
theorem scaling_dimension_from_correlator (x kap mm nn : ℝ) (hx : 0 < x) (hkap : 0 < kap) (hmm : 0 < mm) (hnn : 0 < nn) :
    (-x) * deriv (fun x ↦ exp ((-(mm ^ 2 * kap + nn ^ 2 / kap)) * log x / 2)) x / (2 * exp ((-(mm ^ 2 * kap + nn ^ 2 / kap)) * log x / 2)) = (mm ^ 2 * kap + nn ^ 2 / kap) / 4 := by
  have hder : HasDerivAt (fun x ↦ exp ((-(mm ^ 2 * kap + nn ^ 2 / kap)) * log x / 2)) _ x :=
    ((((hasDerivAt_id' _).log (by positivity)).const_mul (-(mm ^ 2 * kap + nn ^ 2 / kap))).div_const 2).exp
  rw [hder.deriv]
  field_simp
  ring

/-- For positive b and g, the slope of K = 1/√(1 + g/b) with respect to the logarithm of the permittivity, at fixed g, is b·∂K/∂b = K(1 − K²)/2. -/
theorem luttinger_parameter_slope_in_log_permittivity (b g : ℝ) (hb : 0 < b) (hg : 0 < g) :
    b * deriv (fun b ↦ 1 / √(1 + g / b)) b = 1 / √(1 + g / b) * (1 - 1 / (1 + g / b)) / 2 := by
  have hder : HasDerivAt (fun b ↦ 1 / √(1 + g / b)) _ b :=
    (hasDerivAt_const _ 1).fun_div ((((hasDerivAt_const _ g).fun_div (hasDerivAt_id' _) (by positivity)).const_add 1).sqrt (by positivity)) (by positivity)
  rw [hder.deriv]
  grind

end ScalingDimensionAndPermittivityDependenceOf
